import Mathlib

/-!
# One-loop identities for an n-component order parameter at the upper critical dimension

An order parameter φ with n components has the potential ½rφ² + uφ⁴/4!. It is treated to one loop at the upper critical dimension, assuming renormalisability and weak coupling. In the fluctuation masses, x is φ², rr is r and uu is u. The running coupling at inverse length κ is g = Ku/2, with K = 1/(8π²) in four dimensions; y is ln(κ₁/κ), and ga is g at the starting scale κ₁. Put X = 1 + (n+8)·ga·y/3. At zero field near Tc, r = ct·X^(−(n+2)/(n+8)), with t = (T−Tc)/Tc and constant c > 0. The heat capacity is proportional to −∂²V/∂t², where V is the free energy per volume in units of k_BT. The coefficients of X^((4−n)/(n+8)) in −∂²V/∂t², in units of Kc²/ga, are taken as given: 3n/(2(4−n)) above Tc, and that plus 3/2 below.
-/

open Real

namespace OneLoopIdentitiesForAnN

/-- For positive r, u, φ² and n, the squares of the longitudinal mass eigenvalue r + uφ²/2 and of the n − 1 transverse eigenvalues r + uφ²/6 add up to nr² + (n+2)ruφ²/3 + (n+8)u²φ⁴/36. -/
theorem sum_of_squared_mass_eigenvalues (x rr uu n : ℝ) (hx : 0 < x) (hrr : 0 < rr) (huu : 0 < uu) (hn : 0 < n) :
    (rr + uu * x / 2) ^ 2 + (n - 1) * (rr + uu * x / 6) ^ 2 = n * rr ^ 2 + (n + 2) * rr * uu * x / 3 + (n + 8) * uu ^ 2 * x ^ 2 / 36 := by
  ring

/-- For positive y, n and ga, the running coupling g = ga/(1 + (n+8)·ga·y/3) satisfies the one-loop flow equation dg/dy = −(n+8)g²/3. -/
theorem running_coupling_solves_one_loop_flow (y n ga : ℝ) (hy : 0 < y) (hn : 0 < n) (hga : 0 < ga) :
    deriv (fun y ↦ ga / (1 + (n + 8) * ga * y / 3)) y = (-(n + 8)) / 3 * (ga / (1 + (n + 8) * ga * y / 3)) ^ 2 := by
  have hder : HasDerivAt (fun y ↦ ga / (1 + (n + 8) * ga * y / 3)) _ y :=
    (hasDerivAt_const _ ga).fun_div ((((hasDerivAt_id' _).const_mul ((n + 8) * ga)).div_const 3).const_add 1) (by positivity)
  rw [hder.deriv]
  field_simp
  ring

/-- For positive n ≠ 4, the heat-capacity coefficient above Tc, 3n/(2(4−n)), divided by the nonzero coefficient below Tc, 3n/(2(4−n)) + 3/2, equals n/4. -/
theorem heat_capacity_coefficient_ratio_eq_n_div_four (n : ℝ) (hn : 0 < n) (hne : 3 * n / (2 * (4 - n)) + 3 / 2 ≠ 0) (hne1 : 2 * (4 - n) ≠ 0) :
    3 * n / (2 * (4 - n)) / (3 * n / (2 * (4 - n)) + 3 / 2) = n / 4 := by
  grind

end OneLoopIdentitiesForAnN
